import Mathlib

/-!
# Etch profile of a black-silicon spike under a disc-shaped micromask

A disc-shaped micromask of radius rs and thickness hs lies on initially flat silicon in an etching plasma. Ions lower unshadowed silicon at the constant vertical rate Vs, and every wall recedes horizontally at the constant lateral rate Ls. The mask thins at Vs/Ss, where Ss is the silicon-to-mask selectivity, and is lost at time tm. Further, t is the time since etching began, rho the distance from the disc's axis, and x a depth below the original surface.

The open floor lies at depth Vs·t. The model's etched depth on the spike's flank, taken as given here, is Vs·t − Vs·(rs − rho)/Ls before mask loss and Vs·t − Vs·(tm − t + (rs − rho)/Ls) afterward. The spike's peak height is the smaller of the erosion limit Ss·hs and the undercut limit rs·Vs/Ls.
-/

open Real

namespace EtchProfileOfABlackSilicon

/-- Under the mask, the flank depth d satisfies ∂d/∂t = Ls·∂d/∂rho, the etch equation without a vertical term. -/
theorem shadowed_flank_satisfies_lateral_etch_equation (rho t rs Vs Ls : ℝ) (hrho : 0 < rho) (ht : 0 < t) (hrs : 0 < rs) (hVs : 0 < Vs)
    (hLs : 0 < Ls) :
    deriv (fun t ↦ Vs * t - Vs * (rs - rho) / Ls) t = Ls * deriv (fun rho ↦ Vs * t - Vs * (rs - rho) / Ls) rho := by
  have hder1 : HasDerivAt (fun t ↦ Vs * t - Vs * (rs - rho) / Ls) _ t :=
    ((hasDerivAt_id' _).const_mul Vs).sub_const (Vs * (rs - rho) / Ls)
  have hder2 : HasDerivAt (fun rho ↦ Vs * t - Vs * (rs - rho) / Ls) _ rho :=
    ((((hasDerivAt_id' _).const_sub rs).const_mul Vs).div_const Ls).const_sub (Vs * t)
  rw [hder1.deriv, hder2.deriv]
  field_simp

/-- Under the mask, the flank depth at the radius rs − Ls·(t − x/Vs) equals x. -/
theorem shadowed_flank_radius_at_given_depth (t rs Vs Ls x : ℝ) (ht : 0 < t) (hrs : 0 < rs) (hVs : 0 < Vs) (hLs : 0 < Ls) (hx : 0 < x) :
    Vs * t - Vs * (rs - (rs - Ls * (t - x / Vs))) / Ls = x := by
  field_simp
  ring

/-- After mask loss, the flank depth d satisfies ∂d/∂t = Ls·∂d/∂rho + Vs, the etch equation with both lateral and vertical terms. -/
theorem lit_flank_satisfies_lateral_and_vertical_etch_equation (rho t tm rs Vs Ls : ℝ) (hrho : 0 < rho) (ht : 0 < t) (htm : 0 < tm) (hrs : 0 < rs)
    (hVs : 0 < Vs) (hLs : 0 < Ls) :
    deriv (fun t ↦ Vs * t - Vs * (tm - t + (rs - rho) / Ls)) t = Ls * deriv (fun rho ↦ Vs * t - Vs * (tm - t + (rs - rho) / Ls)) rho + Vs := by
  have hder1 : HasDerivAt (fun t ↦ Vs * t - Vs * (tm - t + (rs - rho) / Ls)) _ t :=
    ((hasDerivAt_id' _).const_mul Vs).fun_sub ((((hasDerivAt_id' _).const_sub tm).add_const ((rs - rho) / Ls)).const_mul Vs)
  have hder2 : HasDerivAt (fun rho ↦ Vs * t - Vs * (tm - t + (rs - rho) / Ls)) _ rho :=
    (((((hasDerivAt_id' _).const_sub rs).div_const Ls).const_add (tm - t)).const_mul Vs).const_sub (Vs * t)
  rw [hder1.deriv, hder2.deriv]
  field_simp
  ring

/-- After mask loss, the flank depth at a fixed radius increases at the rate 2·Vs. -/
theorem lit_flank_sinks_at_twice_vertical_rate (rho t tm rs Vs Ls : ℝ) (hrho : 0 < rho) (ht : 0 < t) (htm : 0 < tm) (hrs : 0 < rs)
    (hVs : 0 < Vs) (hLs : 0 < Ls) :
    deriv (fun t ↦ Vs * t - Vs * (tm - t + (rs - rho) / Ls)) t = 2 * Vs := by
  have hder : HasDerivAt (fun t ↦ Vs * t - Vs * (tm - t + (rs - rho) / Ls)) _ t :=
    ((hasDerivAt_id' _).const_mul Vs).fun_sub ((((hasDerivAt_id' _).const_sub tm).add_const ((rs - rho) / Ls)).const_mul Vs)
  rw [hder.deriv]
  ring

/-- After mask loss, the flank depth at the radius rs − Ls·(t − tm) equals the floor depth Vs·t. -/
theorem lit_flank_meets_floor_at_foot_radius (t tm rs Vs Ls : ℝ) (ht : 0 < t) (htm : 0 < tm) (hrs : 0 < rs) (hVs : 0 < Vs)
    (hLs : 0 < Ls) :
    Vs * t - Vs * (tm - t + (rs - (rs - Ls * (t - tm))) / Ls) = Vs * t := by
  field_simp
  ring

/-- For a mask of thickness hs = rs·Vs/(Ss·Ls), the ratio Ss·Ls·hs/(Vs·rs) of the erosion limit to the undercut limit equals 1. -/
theorem limit_ratio_is_one_at_crossover_thickness (rs Vs Ls Ss : ℝ) (hrs : 0 < rs) (hVs : 0 < Vs) (hLs : 0 < Ls) (hSs : 0 < Ss) :
    Ss * Ls * (rs * Vs / (Ss * Ls)) / (Vs * rs) = 1 := by
  field_simp

/-- The erosion limit times the square of the undercut limit equals Ss·Vs²·Ω/(π·Ls²), where Ω = π·rs²·hs is the volume of the mask. -/
theorem erosion_limit_times_undercut_limit_squared_from_mask_volume (rs hs Vs Ls Ss : ℝ) (hrs : 0 < rs) (hhs : 0 < hs) (hVs : 0 < Vs) (hLs : 0 < Ls)
    (hSs : 0 < Ss) :
    Ss * hs * (rs * Vs / Ls) ^ 2 = Ss * Vs ^ 2 * (π * rs ^ 2 * hs) / (π * Ls ^ 2) := by
  field_simp

end EtchProfileOfABlackSilicon
